import Mathlib

/-!
# Through-thickness temperature profile of a disturbance in a MOSFET die

A silicon carbide MOSFET die has thickness hh and thermal conductivity kk. Heat enters at the front face, z = hh, and leaves through the back face, z = 0, with cooling coefficient HH (power per area per kelvin). A small uneven temperature disturbance is written as Z(z)·exp(σt) times a lateral cosine pattern of wavenumber q. Heat conduction gives Z″ = pp²·Z, where pp² = q² + Cσ/kk and C is the heat capacity per volume. The face conditions are kk·Z′(0) = HH·Z(0) and kk·Z′(hh) = Vb·Z(hh). Primes denote derivatives with respect to z; Vb is the drain voltage times the temperature derivative of the current density at fixed gate and drain voltages. The theorems concern the profile Z(z) = cosh(pp·z) + HH/(kk·pp)·sinh(pp·z), with kk, hh, HH and pp positive. Sp denotes (kk·pp·tanh(pp·hh) + HH)/(1 + HH·tanh(pp·hh)/(kk·pp)).
-/

open Real

namespace ThroughThicknessTemperatureProfileOfA

/-- The profile Z satisfies the back-face condition kk·Z′(0) = HH·Z(0): the heat flux conducted to the back face equals the flux removed by cooling. -/
theorem profile_satisfies_back_face_cooling_condition (kk HH pp : ℝ) (hkk : 0 < kk) (hHH : 0 < HH) (hpp : 0 < pp) :
    kk * deriv (fun z ↦ cosh (pp * z) + HH / (kk * pp) * sinh (pp * z)) 0 = HH * (cosh (pp * 0) + HH / (kk * pp) * sinh (pp * 0)) := by
  have hder : HasDerivAt (fun z ↦ cosh (pp * z) + HH / (kk * pp) * sinh (pp * z)) _ 0 :=
    ((hasDerivAt_id' _).const_mul pp).cosh.fun_add (((hasDerivAt_id' _).const_mul pp).sinh.const_mul (HH / (kk * pp)))
  rw [hder.deriv]
  simp only [Real.sinh_eq, Real.cosh_eq, Real.tanh_eq_sinh_div_cosh]
  field_simp
  ring

/-- For the profile Z, the ratio kk·Z′(hh)/Z(hh) of the heat flux entering the front face to the temperature disturbance there equals Sp. -/
theorem front_face_flux_to_temperature_ratio (kk hh HH pp Sp : ℝ) (hkk : 0 < kk) (hhh : 0 < hh) (hHH : 0 < HH) (hpp : 0 < pp)
    (eSp : Sp = (kk * pp * tanh (pp * hh) + HH) / (1 + HH * tanh (pp * hh) / (kk * pp))) :
    kk * deriv (fun z ↦ cosh (pp * z) + HH / (kk * pp) * sinh (pp * z)) hh / (cosh (pp * hh) + HH / (kk * pp) * sinh (pp * hh)) = Sp := by
  subst eSp
  have hder : HasDerivAt (fun z ↦ cosh (pp * z) + HH / (kk * pp) * sinh (pp * z)) _ hh :=
    ((hasDerivAt_id' _).const_mul pp).cosh.fun_add (((hasDerivAt_id' _).const_mul pp).sinh.const_mul (HH / (kk * pp)))
  rw [hder.deriv]
  rw [Real.tanh_eq_sinh_div_cosh]
  field_simp

end ThroughThicknessTemperatureProfileOfA
